import Mathlib

/-!
# Polaron in a dimerised chain: phase shift and formation energy

In the Takayama–Lin-Liu–Maki model, non-interacting π electrons at zero temperature couple to the static, classical bond alternation of a chain with two degenerate ground states. Energies are in units of the half-gap Δ₀ and lengths in units of ħv/Δ₀, with v the Fermi velocity.

A dip in the bond alternation is described by one angle th, physically between 0 and π/2. Its inverse length is kap = sin th, and it binds two gap levels at ±cos th. A valence state of wavenumber q > 0 crossing the dip acquires the phase shift δ = 2 arctan(sin th / q).

With n counting electrons in the upper gap level plus holes in the lower one, the formation energy relative to the neutral uniform chain is f = n cos th + (4/π)(sin th − th cos th). The expressions for δ and f are taken as given.
-/

open Real

namespace PolaronInADimerisedChainPhase

/-- For th > 0 and q > 0, the derivative of the valence phase shift 2 arctan(sin th / q) with respect to the wavenumber q is −2 kap / (q² + kap²), where kap = sin th. -/
theorem phase_shift_deriv_wavenumber (th q kap : ℝ) (hth : 0 < th) (hq : 0 < q) (hne : q ^ 2 + kap ^ 2 ≠ 0)
    (ekap : kap = sin th) :
    deriv (fun q ↦ 2 * arctan (sin th / q)) q = (-2) * kap / (q ^ 2 + kap ^ 2) := by
  subst ekap
  have hder : HasDerivAt (fun q ↦ 2 * arctan (sin th / q)) _ q :=
    ((hasDerivAt_const _ (sin th)).fun_div (hasDerivAt_id' _) (by positivity)).arctan.const_mul 2
  rw [hder.deriv]
  field_simp
  ring

/-- For th > 0 and n > 0, the derivative of the formation energy f with respect to the angle th, at fixed carrier number n, is (4 th/π − n) sin th. -/
theorem formation_energy_deriv_angle (th n : ℝ) (hth : 0 < th) (hn : 0 < n) :
    deriv (fun th ↦ n * cos th + 4 / π * (sin th - th * cos th)) th = sin th * (4 * th / π - n) := by
  have hder : HasDerivAt (fun th ↦ n * cos th + 4 / π * (sin th - th * cos th)) _ th :=
    ((hasDerivAt_id' _).cos.const_mul n).fun_add (((hasDerivAt_id' _).sin.fun_sub ((hasDerivAt_id' _).fun_mul (hasDerivAt_id' _).cos)).const_mul (4 / π))
  rw [hder.deriv]
  ring

/-- For carrier number n > 0, the formation energy f at the angle th = πn/4 equals (4/π) sin(πn/4). -/
theorem formation_energy_at_angle_pi_mul_n_div_four (n : ℝ) (hn : 0 < n) :
    n * cos (π * n / 4) + 4 / π * (sin (π * n / 4) - π * n / 4 * cos (π * n / 4)) = 4 / π * sin (π * n / 4) := by
  field_simp
  ring

end PolaronInADimerisedChainPhase
